import Mathlib

/-!
# Charge neutrality in Te-doped GaP compensated by triply charged gallium vacancies

An n-type GaP crystal with ionised Te donors of density N_D is in equilibrium with ideal P₂ vapour at pressure p and fixed temperature. Gallium vacancies V_Ga³⁻ are dilute and noninteracting, electrons are nondegenerate, and holes are neglected. With q the conduction electron density, mass action gives the vacancy density v = C p^(1/2) q³, where C depends only on temperature. Charge neutrality, q + 3v = N_D, becomes q + a q³ = N_D with a = 3C p^(1/2). Vacancies balance the share s = a q³/(q + a q³) of the donor charge.

Let n_s = (N_D/a)^(1/3) be the electron density in the limit of strong self-compensation, and let d = n_s/N_D be the compensation parameter. In terms of x = q/n_s, neutrality reads x³ + d x − 1 = 0. In the theorems, log is the natural logarithm.
-/

open Real

namespace ChargeNeutralityInTeDopedGap

/-- For a positive compensation parameter d, the scaled neutrality polynomial x³ + d x − 1 takes the value −d³/27 at x = 1 − d/3. -/
theorem scaled_neutrality_cubic_at_one_sub_d_div_three (d : ℝ) (hd : 0 < d) :
    (1 - d / 3) ^ 3 + d * (1 - d / 3) - 1 = (-d ^ 3) / 27 := by
  ring

/-- For positive q and fixed positive a, the donor density N_D = q + a q³ required by neutrality satisfies q ∂(ln N_D)/∂q = 1 + 2s, where s = a q³/(q + a q³) is the share of the donor charge balanced by vacancies. -/
theorem log_derivative_of_donor_density_wrt_electron_density (q a : ℝ) (hq : 0 < q) (ha : 0 < a) :
    q * deriv (fun q ↦ log (q + a * q ^ 3)) q = 1 + 2 * a * q ^ 3 / (q + a * q ^ 3) := by
  have hder : HasDerivAt (fun q ↦ log (q + a * q ^ 3)) _ q :=
    ((hasDerivAt_id' _).fun_add (((hasDerivAt_id' _).fun_pow 3).const_mul a)).log (by positivity)
  rw [hder.deriv]
  field_simp
  ring

end ChargeNeutralityInTeDopedGap
